import Mathlib

/-!
# Dyson orbitals and pole strengths of a two-electron atom in the product model

Two nonrelativistic electrons in a singlet are bound to a fixed nucleus of charge Z, written Zs (Hartree atomic units). Their pair function is approximated by a product of two 1s orbitals u_ζ(r) = √(ζ³/π)·exp(−ζr), where r is the distance from the nucleus and the exponent ζ is written z. Its energy is E(ζ) = ζ² − 2Zζ + 5ζ/8, lowest at ζ = Z − 5/16. Removing one electron leaves a hydrogenic ion. Per spin direction, each pole strength is the squared overlap of u_ζ with an ion state, and all strengths, continuum included, sum to 1. The main pole (ion in 1s) has strength S₁ = 64(Zζ)³/(Z + ζ)⁶. The symbol y stands for λ = (Z − ζ)/(Z + ζ), and p is the variable of the Laplace transform J(p) of rR(r)/R(0), where R is the radial function of an ion s state.
-/

open Real

namespace DysonOrbitalsAndPoleStrengthsOf

/-- At the screened exponent ζ = Z − 5/16, the energy ζ² − 2Zζ + 5ζ/8 of the product function equals −ζ². -/
theorem product_energy_at_screened_exponent (Zs : ℝ) (hZs : 0 < Zs) :
    (Zs - 5 / 16) ^ 2 - 2 * Zs * (Zs - 5 / 16) + 5 * (Zs - 5 / 16) / 8 = -(Zs - 5 / 16) ^ 2 := by
  ring

/-- For positive Z and ζ, the main pole strength 64(Zζ)³/(Z + ζ)⁶ equals (1 − λ²)³, with λ = (Z − ζ)/(Z + ζ). -/
theorem main_pole_strength_in_terms_of_lambda (z Zs : ℝ) (hz : 0 < z) (hZs : 0 < Zs) :
    64 * (Zs * z) ^ 3 / (Zs + z) ^ 6 = (1 - ((Zs - z) / (Zs + z)) ^ 2) ^ 3 := by
  field_simp
  ring

/-- For p > 0, the expression J(p) = (p − Z/3)²/(p + Z/3)⁴ for the 3s state of the ion satisfies the Laplace-transformed radial equation (p² − κ²)·dJ/dp = −2(p − Z)·J with κ = Z/3. -/
theorem laplace_transform_3s_satisfies_transformed_radial_equation (Zs p : ℝ) (hZs : 0 < Zs) (hp : 0 < p) :
    (p ^ 2 - (Zs / 3) ^ 2) * deriv (fun p ↦ (p - Zs / 3) ^ 2 / (p + Zs / 3) ^ 4) p = (-2) * (p - Zs) * (p - Zs / 3) ^ 2 / (p + Zs / 3) ^ 4 := by
  have hder : HasDerivAt (fun p ↦ (p - Zs / 3) ^ 2 / (p + Zs / 3) ^ 4) _ p :=
    (((hasDerivAt_id' _).sub_const (Zs / 3)).fun_pow 2).fun_div (((hasDerivAt_id' _).add_const (Zs / 3)).fun_pow 4) (by positivity)
  rw [hder.deriv]
  field_simp
  ring

/-- The weight outside the main pole, 1 − (1 − λ²)³, equals 3λ² − 3λ⁴ + λ⁶. -/
theorem weight_outside_main_pole_expanded (y : ℝ) (hy : 0 < y) :
    1 - (1 - y ^ 2) ^ 3 = 3 * y ^ 2 - 3 * y ^ 4 + y ^ 6 := by
  ring

/-- At fixed r, the derivative with respect to Z of Z^(3/2)·exp(−Zr), the 1s orbital of the ion without its factor 1/√π, is (3/(2Z) − r) times that function. -/
theorem derivative_of_1s_orbital_in_nuclear_charge (r Zs : ℝ) (hr : 0 < r) (hZs : 0 < Zs) :
    deriv (fun Zs ↦ (√Zs) ^ 3 * exp ((-Zs) * r)) Zs = (3 / (2 * Zs) - r) * (√Zs) ^ 3 * exp ((-Zs) * r) := by
  have hder : HasDerivAt (fun Zs ↦ (√Zs) ^ 3 * exp ((-Zs) * r)) _ Zs :=
    (((hasDerivAt_id' _).sqrt (by positivity)).fun_pow 3).fun_mul ((hasDerivAt_id' _).fun_neg.mul_const r).exp
  rw [hder.deriv]
  grind

end DysonOrbitalsAndPoleStrengthsOf
